import Mathlib

/-!
# The doped Brinkman–Rice insulator: algebra of the Gutzwiller energy

The one-band Hubbard model with repulsion U and a symmetric band is treated at zero temperature in the Gutzwiller approximation, for a uniform paramagnetic state with 1 − δ electrons per site. The symbols a and b are the square roots of the probabilities that a site is empty and doubly occupied, so δ = a² − b², and the double occupancy is d = b².

With y = (a + b)², hopping is multiplied by q = 2(1 − a² − b²)y/(1 − δ²). The energy per site is E = qε̄(δ) + Ud, where ε̄(δ) < 0 is the uncorrelated band energy per site. Define U_c = 8|ε̄(0)|, u = U/U_c and r = 8|ε̄(δ)|/[U_c(1 − δ²)]. Then

E/U_c = −r(2y − y² − δ²)/8 + u(y + δ²/y)/4 − uδ/2.

Finally, dl = |δ| and w = |δ|/y.
-/

open Real

namespace TheDopedBrinkmanRiceInsulatorAlgebra

/-- The numerator 2(1 − a² − b²)(a + b)² of the hopping factor q equals 2y − y² − δ², where y = (a + b)² and δ = a² − b². -/
theorem hopping_factor_numerator_in_terms_of_y (a b : ℝ) (ha : 0 < a) (hb : 0 < b) :
    2 * (1 - a ^ 2 - b ^ 2) * (a + b) ^ 2 = 2 * (a + b) ^ 2 - (a + b) ^ 4 - (a ^ 2 - b ^ 2) ^ 2 := by
  ring

/-- The double occupancy d = b² equals (y + δ²/y)/4 − δ/2, where y = (a + b)² and δ = a² − b². -/
theorem double_occupancy_in_terms_of_y (a b : ℝ) (ha : 0 < a) (hb : 0 < b) :
    ((a + b) ^ 2 + (a ^ 2 - b ^ 2) ^ 2 / (a + b) ^ 2) / 4 - (a ^ 2 - b ^ 2) / 2 = b ^ 2 := by
  field_simp
  ring

/-- At half filling, the expression E/U_c = −(2y − y²)/8 + uy/4 evaluated at y = 1 − u equals −(1 − u)²/8. -/
theorem half_filling_energy_at_y_eq_one_sub_u (u : ℝ) (hu : 0 < u) :
    (-(2 * (1 - u) - (1 - u) ^ 2)) / 8 + u * (1 - u) / 4 = (-(1 - u) ^ 2) / 8 := by
  ring

/-- At nonzero doping and with y = |δ|/w, the expression r(1 − y) − u(1 − w²), whose vanishing is the condition for E to be stationary in y, multiplied by w/u equals the cubic w³ − (1 − r/u)w − r|δ|/u. -/
theorem stationarity_expression_as_cubic_in_w (u r w dl : ℝ) (hu : 0 < u) (hr : 0 < r) (hw : 0 < w) (hdl : 0 < dl) :
    w * (r * (1 - dl / w) - u * (1 - w ^ 2)) / u = w ^ 3 - (1 - r / u) * w - r * dl / u := by
  field_simp
  ring

end TheDopedBrinkmanRiceInsulatorAlgebra
